import Mathlib

/-!
# Soft modes and the zero-field free energy of a model ferromagnet

In a model ferromagnet, the uniform magnetization m is coupled to a family of soft modes labelled by s. All quantities are dimensionless, and T is the temperature. Per unit s, the terms of the free energy that depend on the amplitude y of mode s are (s + a)y² − 2√v m²y, where a = m² + T² and v > 0 sets the strength of the coupling. With the modes at their minimizing amplitudes, the free energy in zero field is taken as f = rm² + um⁴ + vm⁴ ln(m² + T²), where r and u are the coefficients of m² and m⁴. With x = m² and b = T², this gives f/m² = r + x(u + v ln(x + b)) for nonzero m.
-/

open Real

namespace SoftModesAndTheZeroField

/-- The derivative of the amplitude-dependent terms (s + a)y² − 2√v m²y with respect to y is zero at y = √v m²/(s + a). -/
theorem mode_terms_stationary_at_amplitude (m v s a : ℝ) (hm : 0 < m) (hv : 0 < v) (hs : 0 < s) (ha : 0 < a) :
    deriv (fun y ↦ (s + a) * y ^ 2 - 2 * √v * m ^ 2 * y) (√v * m ^ 2 / (s + a)) = 0 := by
  have hder : HasDerivAt (fun y ↦ (s + a) * y ^ 2 - 2 * √v * m ^ 2 * y) _ (√v * m ^ 2 / (s + a)) :=
    (((hasDerivAt_id' _).fun_pow 2).const_mul (s + a)).fun_sub ((hasDerivAt_id' _).const_mul (2 * √v * m ^ 2))
  rw [hder.deriv]
  grind

/-- At the amplitude y = √v m²/(s + a), the amplitude-dependent terms (s + a)y² − 2√v m²y add up to −vm⁴/(s + a). -/
theorem mode_terms_value_at_stationary_amplitude (m v s a : ℝ) (hm : 0 < m) (hv : 0 < v) (hs : 0 < s) (ha : 0 < a) :
    (s + a) * (√v * m ^ 2 / (s + a)) ^ 2 - 2 * √v * m ^ 2 * (√v * m ^ 2 / (s + a)) = (-v) * m ^ 4 / (s + a) := by
  field_simp
  rw [Real.sq_sqrt (by positivity)]
  ring

/-- The derivative of x(u + v ln(x + b)), the x-dependent part of f/m², with respect to x at fixed b is u + v ln(x + b) + vx/(x + b). -/
theorem deriv_zero_field_free_energy_over_m_sq (v x b u : ℝ) (hv : 0 < v) (hx : 0 < x) (hb : 0 < b) :
    deriv (fun x ↦ x * (u + v * log (x + b))) x = u + v * log (x + b) + v * x / (x + b) := by
  have hder : HasDerivAt (fun x ↦ x * (u + v * log (x + b))) _ x :=
    (hasDerivAt_id' _).fun_mul (((((hasDerivAt_id' _).add_const b).log (by positivity)).const_mul v).const_add u)
  rw [hder.deriv]
  ring

end SoftModesAndTheZeroField
